import Mathlib

/-!
# Surface and grain-boundary scattering in a metal film

A metal film 0 < z < d carries current along x, with grain boundaries perpendicular to x. Bulk scattering has a constant relaxation time. Each surface reflects a fraction p of the electrons' deviation from equilibrium specularly and the rest diffusely.

For one direction of motion, ell is the mean free path, including grain-boundary scattering, projected on z. The deviation divided by its value without surfaces is up for motion toward larger z and dn toward smaller z; C1 is the amplitude of its exponential surface term.

In the expansion remainder, y is the ratio of grain-boundary to bulk scattering rate for one direction. In the mixed excess, y = (1 − p)λ/d, with λ the bulk mean free path. The conductivity relative to bulk is g − y·b with both scatterings, g with grain boundaries alone and 1 − y·q with surfaces alone.
-/

open Real

namespace SurfaceAndGrainBoundaryScatteringIn

/-- For electrons moving toward larger z, the exponential profile up satisfies the steady Boltzmann equation ell · d(up)/dz + up = 1. -/
theorem boltzmann_equation_toward_larger_z (z ell d p C1 up : ℝ) (hz : 0 < z) (hell : 0 < ell) (hd : 0 < d) (hp : 0 < p)
    (hne : 1 - p * exp ((-d) / ell) ≠ 0) (eC1 : C1 = (1 - p) / (1 - p * exp ((-d) / ell)))
    (eup : up = 1 - C1 * exp ((-z) / ell)) :
    ell * deriv (fun z ↦ 1 - (1 - p) / (1 - p * exp ((-d) / ell)) * exp ((-z) / ell)) z + up = 1 := by
  subst eup eC1
  have hder : HasDerivAt (fun z ↦ 1 - (1 - p) / (1 - p * exp ((-d) / ell)) * exp ((-z) / ell)) _ z :=
    (((hasDerivAt_id' _).fun_neg.div_const ell).exp.const_mul ((1 - p) / (1 - p * exp ((-d) / ell)))).const_sub 1
  rw [hder.deriv]
  field_simp
  ring

/-- For electrons moving toward smaller z, the exponential profile dn satisfies the steady Boltzmann equation −ell · d(dn)/dz + dn = 1. -/
theorem boltzmann_equation_toward_smaller_z (z ell d p C1 dn : ℝ) (hz : 0 < z) (hell : 0 < ell) (hd : 0 < d) (hp : 0 < p)
    (hne : 1 - p * exp ((-d) / ell) ≠ 0) (eC1 : C1 = (1 - p) / (1 - p * exp ((-d) / ell)))
    (edn : dn = 1 - C1 * exp ((-(d - z)) / ell)) :
    (-ell) * deriv (fun z ↦ 1 - (1 - p) / (1 - p * exp ((-d) / ell)) * exp ((-(d - z)) / ell)) z + dn = 1 := by
  subst edn eC1
  have hder : HasDerivAt (fun z ↦ 1 - (1 - p) / (1 - p * exp ((-d) / ell)) * exp ((-(d - z)) / ell)) _ z :=
    ((((hasDerivAt_id' _).const_sub d).fun_neg.div_const ell).exp.const_mul ((1 - p) / (1 - p * exp ((-d) / ell)))).const_sub 1
  rw [hder.deriv]
  field_simp
  ring

/-- When 1/(1 + y)² is replaced by its first-order form 1 − 2y in the scattering-rate ratio y, the remainder is exactly y²(3 + 2y)/(1 + y)². -/
theorem remainder_of_first_order_expansion_in_rate_ratio (y : ℝ) (hy : 0 < y) :
    1 / (1 + y) ^ 2 - 1 + 2 * y = y ^ 2 * (3 + 2 * y) / (1 + y) ^ 2 := by
  field_simp
  ring

/-- The resistivity ratio with both scatterings, minus the ratios for grain boundaries alone and surfaces alone, plus 1, equals a single fraction with the factor y in its numerator. -/
theorem mixed_excess_of_resistivity_as_single_fraction (y g b q : ℝ) (hy : 0 < y) (hg : 0 < g) (hb : 0 < b) (hq : 0 < q) (hne : g - y * b ≠ 0)
    (hne1 : 1 - y * q ≠ 0) (hne2 : g * (g - y * b) * (1 - y * q) ≠ 0) :
    1 / (g - y * b) - 1 / g - 1 / (1 - y * q) + 1 = y * (b - q * g ^ 2 - y * b * q * (1 - g)) / (g * (g - y * b) * (1 - y * q)) := by
  field_simp
  ring

end SurfaceAndGrainBoundaryScatteringIn
